import Mathlib

/-!
# Ablation efficiency of a Gaussian laser pulse in via drilling

A laser pulse with fluence F = F₀·exp(−2r²/w²) at distance r from the axis, 1/e² radius w and energy Ep = πw²F₀/2 strikes a flat target. Where F exceeds the threshold fluence Ft, it removes the depth L·ln(F/Ft), with L a constant length; depths from repeated pulses add. With s = ln(F₀/Ft) > 0, the crater has squared radius w²s/2, central depth Ls and volume πw²Ls²/4. The efficiency, removed volume per incident energy, is Ls²·exp(−s)/(2Ft). For a uniformly lit patch, y is its fluence divided by Ft. Rr and Hd are the mouth radius and central depth of a prescribed hole.

In the deposition model behind the depth law, the fraction Aab of the local incident fluence Fl enters the target and decays with depth z as exp(−z/L). Energy stays where absorbed, and material is removed where the absorbed energy density exceeds a fixed value.
-/

open Real

namespace AblationEfficiencyOfAGaussianLaser

/-- The energy absorbed per volume at depth z, the negative z-derivative of the fluence Aab·Fl·exp(−z/L) inside the target, equals that fluence divided by L. -/
theorem absorbed_energy_density_at_depth (L z Aab Fl : ℝ) (hL : 0 < L) (hz : 0 < z) (hAab : 0 < Aab) (hFl : 0 < Fl) :
    -deriv (fun z ↦ Aab * Fl * exp ((-z) / L)) z = Aab * Fl * exp ((-z) / L) / L := by
  have hder : HasDerivAt (fun z ↦ Aab * Fl * exp ((-z) / L)) _ z :=
    ((hasDerivAt_id' _).fun_neg.div_const L).exp.const_mul (Aab * Fl)
  rw [hder.deriv]
  ring

/-- The derivative of the efficiency with respect to s is L·s·(2 − s)·exp(−s)/(2Ft). -/
theorem deriv_efficiency (Ft L s : ℝ) (hFt : 0 < Ft) (hL : 0 < L) (hs : 0 < s) :
    deriv (fun s ↦ L * s ^ 2 * exp (-s) / (2 * Ft)) s = L * s * (2 - s) * exp (-s) / (2 * Ft) := by
  have hder : HasDerivAt (fun s ↦ L * s ^ 2 * exp (-s) / (2 * Ft)) _ s :=
    ((((hasDerivAt_id' _).fun_pow 2).const_mul L).fun_mul (hasDerivAt_id' _).fun_neg.exp).div_const (2 * Ft)
  rw [hder.deriv]
  ring

/-- Inserting the beam radius w = √(2Ep·exp(−s)/(π·Ft)) of a pulse of energy Ep into the squared crater radius w²s/2 gives Ep·s·exp(−s)/(π·Ft). -/
theorem crater_radius_sq_at_fixed_energy (Ft s Ep : ℝ) (hFt : 0 < Ft) (hs : 0 < s) (hEp : 0 < Ep) :
    (√(2 * Ep * exp (-s) / (π * Ft))) ^ 2 * s / 2 = Ep * s * exp (-s) / (π * Ft) := by
  rw [Real.sq_sqrt (by positivity)]
  ring

/-- The factor s·exp(−s), to which the squared crater radius is proportional at fixed pulse energy, has the derivative (1 − s)·exp(−s) with respect to s. -/
theorem deriv_crater_radius_sq_factor (s : ℝ) (hs : 0 < s) :
    deriv (fun s ↦ s * exp (-s)) s = (1 - s) * exp (-s) := by
  have hder : HasDerivAt (fun s ↦ s * exp (-s)) _ s :=
    (hasDerivAt_id' _).fun_mul (hasDerivAt_id' _).fun_neg.exp
  rw [hder.deriv]
  ring

/-- The function ln(y)/y, which above threshold is the efficiency of a uniformly lit patch in units of L/Ft, has the derivative (1 − ln y)/y² with respect to y. -/
theorem deriv_uniform_patch_efficiency (y : ℝ) (hy : 0 < y) :
    deriv (fun y ↦ log y / y) y = (1 - log y) / y ^ 2 := by
  have hder : HasDerivAt (fun y ↦ log y / y) _ y :=
    ((hasDerivAt_id' _).log (by positivity)).fun_div (hasDerivAt_id' _) (by positivity)
  rw [hder.deriv]
  field_simp

/-- At fixed beam radius, the derivative of the crater volume with respect to s is L times the area π·w²s/2 of the crater's mouth. -/
theorem deriv_crater_volume_eq_length_mul_mouth_area (w L s : ℝ) (hw : 0 < w) (hL : 0 < L) (hs : 0 < s) :
    deriv (fun s ↦ π * w ^ 2 * L * s ^ 2 / 4) s = L * π * (w ^ 2 * s / 2) := by
  have hder : HasDerivAt (fun s ↦ π * w ^ 2 * L * s ^ 2 / 4) _ s :=
    (((hasDerivAt_id' _).fun_pow 2).const_mul (π * w ^ 2 * L)).div_const 4
  rw [hder.deriv]
  ring

/-- The derivative of the efficiency with respect to s equals the mouth area πw²s/2 divided by the pulse energy πw²·Ft·exp(s)/2, times the difference between L and the mean crater depth Ls/2. -/
theorem deriv_efficiency_in_terms_of_mean_depth (w Ft L s : ℝ) (hw : 0 < w) (hFt : 0 < Ft) (hL : 0 < L) (hs : 0 < s) :
    deriv (fun s ↦ L * s ^ 2 * exp (-s) / (2 * Ft)) s = π * w ^ 2 * s / 2 / (π * w ^ 2 * Ft * exp s / 2) * (L - L * s / 2) := by
  have hder : HasDerivAt (fun s ↦ L * s ^ 2 * exp (-s) / (2 * Ft)) _ s :=
    ((((hasDerivAt_id' _).fun_pow 2).const_mul L).fun_mul (hasDerivAt_id' _).fun_neg.exp).div_const (2 * Ft)
  rw [hder.deriv]
  simp only [Real.exp_add, Real.exp_sub, Real.exp_neg]
  field_simp
  ring

/-- The share (1 + s)·exp(−s) of the absorbed energy that is left in the target in the deposition model has the derivative −s·exp(−s) with respect to s. -/
theorem deriv_energy_share_left_in_target (s : ℝ) (hs : 0 < s) :
    deriv (fun s ↦ (1 + s) * exp (-s)) s = (-s) * exp (-s) := by
  have hder : HasDerivAt (fun s ↦ (1 + s) * exp (-s)) _ s :=
    ((hasDerivAt_id' _).const_add 1).fun_mul (hasDerivAt_id' _).fun_neg.exp
  rw [hder.deriv]
  ring

/-- The efficiency divided by 2L/(e²·Ft), its value at s = 2, equals s²·exp(2 − s)/4, which contains neither L nor Ft. -/
theorem efficiency_relative_to_value_at_two (Ft L s : ℝ) (hFt : 0 < Ft) (hL : 0 < L) (hs : 0 < s) :
    L * s ^ 2 * exp (-s) / (2 * Ft) / (2 * L / (exp 2 * Ft)) = s ^ 2 * exp (2 - s) / 4 := by
  simp only [Real.exp_add, Real.exp_sub, Real.exp_neg]
  field_simp
  ring

/-- For a prescribed hole, the pulse count Hd/(Ls), taken as a real number, times the energy per pulse π·Rr²·Ft·exp(s)/s equals the hole's volume π·Rr²·Hd/2 divided by the efficiency. -/
theorem total_energy_eq_hole_volume_div_efficiency (Ft L s Rr Hd : ℝ) (hFt : 0 < Ft) (hL : 0 < L) (hs : 0 < s) (hRr : 0 < Rr) (hHd : 0 < Hd) :
    Hd / (L * s) * π * Rr ^ 2 * Ft * exp s / s = π * Rr ^ 2 * Hd / 2 / (L * s ^ 2 * exp (-s) / (2 * Ft)) := by
  simp only [Real.exp_add, Real.exp_sub, Real.exp_neg]
  field_simp

end AblationEfficiencyOfAGaussianLaser
